import Mathlib

/-!
# Sensitivities and a two-pressure design for saturating TiN growth

TiN grows from TiCl₄ and excess ammonia at fixed temperature and ammonia pressure. In the non-inhibited range, the growth rate at TiCl₄ partial pressure P is taken as Rm·P/(P + Ph), where Rm is the saturated rate and Ph the half-saturation pressure. Both are to be fitted to rates measured with equal, independent Gaussian errors.

The sensitivities f1 and f2 are the partial derivatives of the rate with respect to Rm and Ph, and u = P/(P + Ph) is the saturation fraction. Pm is the highest allowed pressure, Plow = Ph·Pm/(2Ph + Pm) the lower pressure of the design, and v the growth rate divided by the rate at Pm.

The polynomial d(v) = 34v² − 72v³ + 40v⁴ is gᵀG⁻¹g, with g = (v, v²)ᵀ and G the average of ggᵀ over a design with half the runs at v = 1/2 and half at v = 1.
-/

open Real

namespace SensitivitiesAndATwoPressureDesign

/-- The derivative of the growth rate with respect to the saturated rate equals the saturation fraction u. -/
theorem sensitivity_to_saturated_rate_eq_saturation_fraction (P Rm Ph f1 u : ℝ) (hP : 0 < P) (hRm : 0 < Rm) (hPh : 0 < Ph)
    (ef1 : f1 = deriv (fun Rm ↦ Rm * P / (P + Ph)) Rm) (eu : u = P / (P + Ph)) :
    f1 = u := by
  subst eu ef1
  have hder : HasDerivAt (fun Rm ↦ Rm * P / (P + Ph)) _ Rm :=
    ((hasDerivAt_id' _).mul_const P).div_const (P + Ph)
  rw [hder.deriv]
  ring

/-- The derivative of the growth rate with respect to the half-saturation pressure equals −(Rm/Ph)·u·(1 − u), where u is the saturation fraction. -/
theorem sensitivity_to_half_saturation_pressure (P Rm Ph f2 u : ℝ) (hP : 0 < P) (hRm : 0 < Rm) (hPh : 0 < Ph)
    (ef2 : f2 = deriv (fun Ph ↦ Rm * P / (P + Ph)) Ph) (eu : u = P / (P + Ph)) :
    f2 = (-(Rm / Ph)) * u * (1 - u) := by
  subst eu ef2
  have hder : HasDerivAt (fun Ph ↦ Rm * P / (P + Ph)) _ Ph :=
    (hasDerivAt_const _ (Rm * P)).fun_div ((hasDerivAt_id' _).const_add P) (by positivity)
  rw [hder.deriv]
  field_simp
  ring

/-- For a positive relative growth rate v, the difference 2 − d(v) factorises as 2(1 − v)(1 − 2v)²(1 + 5v). -/
theorem two_sub_design_polynomial_factorization (v : ℝ) (hv : 0 < v) :
    2 - (34 * v ^ 2 - 72 * v ^ 3 + 40 * v ^ 4) = 2 * (1 - v) * (1 - 2 * v) ^ 2 * (1 + 5 * v) := by
  ring

/-- At the lower pressure Plow, the growth rate is half its value at the highest allowed pressure Pm. -/
theorem rate_at_lower_pressure_eq_half_rate_at_max_pressure (Rm Ph Pm Plow : ℝ) (hRm : 0 < Rm) (hPh : 0 < Ph) (hPm : 0 < Pm)
    (ePlow : Plow = Ph * Pm / (2 * Ph + Pm)) :
    Rm * Plow / (Plow + Ph) = Rm * Pm / (Pm + Ph) / 2 := by
  subst ePlow
  field_simp
  ring

end SensitivitiesAndATwoPressureDesign
